import Mathlib

/-!
# Power transmission and chirp of a ring resonator coupled to one bus waveguide

A single-mode ring is coupled to one bus waveguide and probed by a laser. Slow modulation shifts its resonance at fixed decay rates. The amplitude decay rates are gi from internal loss and ge into the bus; D is the resonance minus the laser angular frequency. The power transmission relative to far off resonance is Pf = (D² + (gi − ge)²)/(D² + (gi + ge)²) as a function of these quantities, and p as a measured value. For fields varying as exp(iωt), q = 2p·dφ/dp is the chirp parameter, with φ the phase of the transmitted field; the model gives q = (D² + ge² − gi²)/(2·gi·D). The abbreviation sq is q/√(1 + q²). Inverting the model for D > 0 gives the coupling fraction ge/(gi + ge) = (1 − p)/(2(1 − sq·√p)) and the scaled detuning D/(gi + ge) = √p/(√(1 + q²) − q·√p).
-/

open Real

namespace PowerTransmissionAndChirpOfA

/-- The power missing from the transmission, 1 − Pf, equals four times the product of the two decay rates, divided by the sum of the squared detuning and the squared total decay rate. -/
theorem one_sub_power_transmission_eq (D gi ge Pf : ℝ) (hD : 0 < D) (hgi : 0 < gi) (hge : 0 < ge)
    (ePf : Pf = (D ^ 2 + (gi - ge) ^ 2) / (D ^ 2 + (gi + ge) ^ 2)) :
    1 - Pf = 4 * gi * ge / (D ^ 2 + (gi + ge) ^ 2) := by
  subst ePf
  field_simp
  ring

/-- At a detuning equal to the total amplitude decay rate gi + ge, the power dip has half the depth it has on resonance. -/
theorem dip_half_depth_at_detuning_eq_total_decay_rate (gi ge : ℝ) (hgi : 0 < gi) (hge : 0 < ge) (hne : 0 ^ 2 + (gi + ge) ^ 2 ≠ 0) :
    1 - ((gi + ge) ^ 2 + (gi - ge) ^ 2) / ((gi + ge) ^ 2 + (gi + ge) ^ 2) = (1 - (0 ^ 2 + (gi - ge) ^ 2) / (0 ^ 2 + (gi + ge) ^ 2)) / 2 := by
  field_simp
  ring

/-- The derivative of the coupling fraction formula with respect to the power transmission p, at fixed chirp parameter, is (sq(1 + p) − 2√p)/(4√p(1 − sq·√p)²). -/
theorem deriv_coupling_fraction_wrt_transmission (q p sq : ℝ) (hq : 0 < q) (hp : 0 < p) (hne : 2 * (1 - q / √(1 + q ^ 2) * √p) ≠ 0)
    (hne1 : 4 * √p * (1 - sq * √p) ^ 2 ≠ 0) (esq : sq = q / √(1 + q ^ 2)) :
    deriv (fun p ↦ (1 - p) / (2 * (1 - q / √(1 + q ^ 2) * √p))) p = (sq * (1 + p) - 2 * √p) / (4 * √p * (1 - sq * √p) ^ 2) := by
  subst esq
  have hder : HasDerivAt (fun p ↦ (1 - p) / (2 * (1 - q / √(1 + q ^ 2) * √p))) _ p :=
    ((hasDerivAt_id' _).const_sub 1).fun_div (((((hasDerivAt_id' _).sqrt (by positivity)).const_mul (q / √(1 + q ^ 2))).const_sub 1).const_mul 2) hne
  rw [hder.deriv]
  grind

/-- The derivative of the coupling fraction formula with respect to the chirp parameter q, at fixed power transmission, is √p(1 − p)/(2(1 − sq·√p)²(1 + q²)^(3/2)). -/
theorem deriv_coupling_fraction_wrt_chirp (q p sq : ℝ) (hq : 0 < q) (hp : 0 < p) (hne : 2 * (1 - q / √(1 + q ^ 2) * √p) ≠ 0)
    (hne1 : 2 * (1 - sq * √p) ^ 2 * (√(1 + q ^ 2)) ^ 3 ≠ 0) (esq : sq = q / √(1 + q ^ 2)) :
    deriv (fun q ↦ (1 - p) / (2 * (1 - q / √(1 + q ^ 2) * √p))) q = √p * (1 - p) / (2 * (1 - sq * √p) ^ 2 * (√(1 + q ^ 2)) ^ 3) := by
  subst esq
  have hder : HasDerivAt (fun q ↦ (1 - p) / (2 * (1 - q / √(1 + q ^ 2) * √p))) _ q :=
    (hasDerivAt_const _ (1 - p)).fun_div (((((hasDerivAt_id' _).fun_div ((((hasDerivAt_id' _).fun_pow 2).const_add 1).sqrt (by positivity)) (by positivity)).mul_const (√p)).const_sub 1).const_mul 2) hne
  rw [hder.deriv]
  field_simp
  rw [Real.sq_sqrt (by positivity)]
  ring

/-- The derivative of the scaled detuning formula with respect to the power transmission p, at fixed chirp parameter, is 1/(2√p·√(1 + q²)(1 − sq·√p)²). -/
theorem deriv_scaled_detuning_wrt_transmission (q p sq : ℝ) (hq : 0 < q) (hp : 0 < p) (hne : √(1 + q ^ 2) - q * √p ≠ 0)
    (hne1 : 2 * √p * √(1 + q ^ 2) * (1 - sq * √p) ^ 2 ≠ 0) (esq : sq = q / √(1 + q ^ 2)) :
    deriv (fun p ↦ √p / (√(1 + q ^ 2) - q * √p)) p = 1 / (2 * √p * √(1 + q ^ 2) * (1 - sq * √p) ^ 2) := by
  subst esq
  have hder : HasDerivAt (fun p ↦ √p / (√(1 + q ^ 2) - q * √p)) _ p :=
    ((hasDerivAt_id' _).sqrt (by positivity)).fun_div ((((hasDerivAt_id' _).sqrt (by positivity)).const_mul q).const_sub (√(1 + q ^ 2))) hne
  rw [hder.deriv]
  field_simp
  ring

/-- For equal decay rates and a detuning of 2·gi, which is half the full linewidth, the chirp formula gives exactly 1. -/
theorem chirp_eq_one_at_equal_rates_and_half_linewidth (gi : ℝ) (hgi : 0 < gi) :
    ((2 * gi) ^ 2 + gi ^ 2 - gi ^ 2) / (2 * gi * (2 * gi)) = 1 := by
  field_simp
  ring

/-- For equal decay rates and a detuning of 2·gi, which is half the full linewidth, the power transmission is one half. -/
theorem transmission_eq_half_at_equal_rates_and_half_linewidth (gi : ℝ) (hgi : 0 < gi) :
    ((2 * gi) ^ 2 + (gi - gi) ^ 2) / ((2 * gi) ^ 2 + (gi + gi) ^ 2) = 1 / 2 := by
  field_simp
  ring

end PowerTransmissionAndChirpOfA
